import Mathlib

/-!
# SiO gas and silicide formation under a metal dioxide film on silicon

A dioxide film and an SiO₂ interface layer on silicon react by (1) MO₂ + 4 Si → MSi₂ + 2 SiO and (2) SiO₂ + Si → 2 SiO. Solids are pure phases without volume, interface or strain energy; SiO is an ideal gas; temperature is uniform. Amounts and Helmholtz energies are per wafer area.

In a closed cell of gap height d, initially without SiO, n is the SiO amount, x and y are the extents of (1) and (2), and f2 is the Helmholtz energy measured from the start. g1 and g2 are the standard reaction free energies, m0 is SiO's standard chemical potential, q0 the standard pressure, r the gas constant, t the temperature, and rt their product. hh and ss are the standard enthalpy and entropy of (1), taken as constant. All symbols except f2 are assumed positive.
-/

open Real

namespace SioGasAndSilicideFormationUnder

/-- The derivative of the Helmholtz energy of the SiO gas with respect to its amount n, at fixed temperature and gap height, is the ideal-gas chemical potential at the pressure n·rt/d. -/
theorem gas_helmholtz_deriv_eq_chemical_potential (n d m0 rt q0 : ℝ) (hn : 0 < n) (hd : 0 < d) (hm0 : 0 < m0) (hrt : 0 < rt) (hq0 : 0 < q0) :
    deriv (fun n ↦ n * (m0 + rt * log (n * rt / (q0 * d)) - rt)) n = m0 + rt * log (n * rt / (q0 * d)) := by
  have hder : HasDerivAt (fun n ↦ n * (m0 + rt * log (n * rt / (q0 * d)) - rt)) _ n :=
    (hasDerivAt_id' _).fun_mul (((((((hasDerivAt_id' _).mul_const rt).div_const (q0 * d)).log (by positivity)).const_mul rt).const_add m0).sub_const rt)
  rw [hder.deriv]
  field_simp
  ring

/-- In the closed cell without an interface layer, the derivative of the Helmholtz energy with respect to the extent x is g1 + 2·rt·ln(p/q0), the free energy of reaction (1) at the current SiO pressure p = 2·x·rt/d. -/
theorem closed_cell_helmholtz_deriv_eq_reaction_free_energy (x d g1 rt q0 : ℝ) (hx : 0 < x) (hd : 0 < d) (hg1 : 0 < g1) (hrt : 0 < rt) (hq0 : 0 < q0) :
    deriv (fun x ↦ x * g1 + 2 * x * rt * (log (2 * x * rt / (q0 * d)) - 1)) x = g1 + 2 * rt * log (2 * x * rt / (q0 * d)) := by
  have hder : HasDerivAt (fun x ↦ x * g1 + 2 * x * rt * (log (2 * x * rt / (q0 * d)) - 1)) _ x :=
    ((hasDerivAt_id' _).mul_const g1).fun_add ((((hasDerivAt_id' _).const_mul 2).mul_const rt).fun_mul ((((((hasDerivAt_id' _).const_mul 2).mul_const rt).div_const (q0 * d)).log (by positivity)).sub_const 1))
  rw [hder.deriv]
  field_simp
  ring

/-- In the closed cell with an interface layer, adding the contributions of the solids, x·(g1 − 2·m0) and y·(g2 − 2·m0), to the Helmholtz energy of the amount 2(x + y) of SiO gas cancels m0. The sum is x·g1 + y·g2 + 2(x + y)·rt·(ln(p/q0) − 1), with SiO pressure p = 2(x + y)·rt/d. -/
theorem standard_potential_cancels_in_two_reaction_helmholtz_energy (x y d g1 g2 m0 rt q0 f2 : ℝ) (hx : 0 < x) (hy : 0 < y) (hd : 0 < d) (hg1 : 0 < g1)
    (hg2 : 0 < g2) (hm0 : 0 < m0) (hrt : 0 < rt) (hq0 : 0 < q0)
    (ef2 : f2 = x * (g1 - 2 * m0) + y * (g2 - 2 * m0) + 2 * (x + y) * (m0 + rt * log (2 * (x + y) * rt / (q0 * d)) - rt)) :
    f2 = x * g1 + y * g2 + 2 * (x + y) * rt * (log (2 * (x + y) * rt / (q0 * d)) - 1) := by
  subst ef2
  ring

/-- The expression −(hh − t·ss)/(2·r·t), which is ln(p*/q0) for the threshold SiO pressure p* of silicide formation, has the derivative hh/(2·r·t²) with respect to the temperature t. -/
theorem log_threshold_pressure_temperature_deriv (hh ss r t : ℝ) (hhh : 0 < hh) (hss : 0 < ss) (hr : 0 < r) (ht : 0 < t) :
    deriv (fun t ↦ (-(hh - t * ss)) / (2 * r * t)) t = hh / (2 * r * t ^ 2) := by
  have hder : HasDerivAt (fun t ↦ (-(hh - t * ss)) / (2 * r * t)) _ t :=
    (((hasDerivAt_id' _).mul_const ss).const_sub hh).fun_neg.fun_div ((hasDerivAt_id' _).const_mul (2 * r)) (by positivity)
  rw [hder.deriv]
  field_simp
  ring

end SioGasAndSilicideFormationUnder
